import Mathlib

/-!
# Saturation of Frenkel pairs by spontaneous recombination

Ion implantation creates vacancy–interstitial (Frenkel) pairs at random in an initially defect-free sample. Defects are immobile; a new one annihilates with the nearest existing opposite defect within distance r. Here vs is the recombination volume 4πr³/3, Ps the pairs produced per ion and unit depth, cn the mean pair concentration n, and x the fluence (except in the depth-profile theorem).

Then dn/dx = Ps·(1 − 2f), where f is the volume fraction covered by the recombination spheres of one defect kind. Neglecting overlaps gives f = vs·n; independent uniform placement instead gives f = 1 − exp(−vs·n).

In the depth-profile theorem, each depth behaves as a uniform sample without overlaps, x is the scaled fluence 2·vs·P₀·Φ (P₀ peak production rate, Φ fluence), and g is the ratio of local to peak production rate where the concentration is half its peak value.
-/

open Real

namespace SaturationOfFrenkelPairsBySpontaneous

/-- If the two new defects are captured independently, each with probability vs·cn, the probability (1 − vs·cn)² that both survive minus the probability (vs·cn)² that both are captured equals 1 − 2·vs·cn. -/
theorem double_survival_minus_double_capture (vs cn : ℝ) (hvs : 0 < vs) (hcn : 0 < cn) :
    (1 - vs * cn) ^ 2 - (vs * cn) ^ 2 = 1 - 2 * vs * cn := by
  ring

/-- At positive fluence x, the pair concentration n = (1 − exp(−2·vs·Ps·x))/(2·vs) satisfies the rate equation for non-overlapping recombination volumes, dn/dx = Ps·(1 − 2·vs·n). -/
theorem nonoverlap_concentration_satisfies_rate_equation (x vs Ps : ℝ) (hx : 0 < x) (hvs : 0 < vs) (hPs : 0 < Ps) :
    deriv (fun x ↦ (1 - exp ((-2) * vs * Ps * x)) / (2 * vs)) x = Ps * (1 - 2 * vs * (1 - exp ((-2) * vs * Ps * x)) / (2 * vs)) := by
  have hder : HasDerivAt (fun x ↦ (1 - exp ((-2) * vs * Ps * x)) / (2 * vs)) _ x :=
    (((hasDerivAt_id' _).const_mul ((-2) * vs * Ps)).exp.const_sub 1).div_const (2 * vs)
  rw [hder.deriv]
  field_simp
  ring

/-- At positive scaled fluence x, the function ln(2/(1 + exp(−x))), which is the product x·g at the half-maximum points of the damage depth profile, has the derivative 1/(1 + exp(x)) with respect to x. -/
theorem depth_profile_half_maximum_product_derivative (x : ℝ) (hx : 0 < x) :
    deriv (fun x ↦ log (2 / (1 + exp (-x)))) x = 1 / (1 + exp x) := by
  have hder : HasDerivAt (fun x ↦ log (2 / (1 + exp (-x)))) _ x :=
    ((hasDerivAt_const _ 2).fun_div ((hasDerivAt_id' _).fun_neg.exp.const_add 1) (by positivity)).log (by positivity)
  rw [hder.deriv]
  simp only [Real.exp_add, Real.exp_sub, Real.exp_neg]
  field_simp
  ring

/-- At positive fluence x, the random-placement concentration n = ln(Y)/vs, with Y = 2 − exp(−vs·Ps·x) taken to be nonzero, satisfies dn/dx = Ps·(2/Y − 1). This is the rate equation dn/dx = Ps·(2·exp(−vs·n) − 1) with exp(−vs·n) written as 1/Y. -/
theorem random_placement_concentration_satisfies_rate_equation (x vs Ps : ℝ) (hx : 0 < x) (hvs : 0 < vs) (hPs : 0 < Ps)
    (hne : 2 - exp ((-vs) * Ps * x) ≠ 0) :
    deriv (fun x ↦ log (2 - exp ((-vs) * Ps * x)) / vs) x = Ps * (2 / (2 - exp ((-vs) * Ps * x)) - 1) := by
  have hder : HasDerivAt (fun x ↦ log (2 - exp ((-vs) * Ps * x)) / vs) _ x :=
    ((((hasDerivAt_id' _).const_mul ((-vs) * Ps)).exp.const_sub 2).log hne).div_const vs
  rw [hder.deriv]
  grind

end SaturationOfFrenkelPairsBySpontaneous
